import Mathlib

/-!
# Two-function Galerkin model for the admittances of a saturated MOSFET

A long p-channel MOSFET (length L, constant mobility μ, overdrive U) is saturated, with zero channel charge at the drain. To first order in a gate signal of angular frequency ω, the normalized signal profile f of the squared charge density obeys f″ = s·f/√ξ, with f(0)=0 and f(1)=1. Here ξ is the distance from the drain divided by L, and s = jωL²/(μU). The theorems take s real and positive.

The two-function model sets f = ξ+cc·φ, where cc is the amplitude of φ = ξ−ξ^(5/2). The Galerkin condition reads (K+sM)·cc = −sB, with K = ∫φ′²dξ = 9/16, M = ∫(φ²/√ξ)dξ = 9/110 and B = ∫√ξ·φ dξ = 3/20. Divided by the transconductance, the model's transadmittance is Y2 = 1−s∫((1−ξ)f/√ξ)dξ = 1−4s/15−11s·cc/60, and its gate admittance is s∫(f/√ξ)dξ = 2s/3+s·cc/3. The integrals run from 0 to 1, and their values are taken as given.
-/

open Real

namespace TwoFunctionGalerkinModelForThe

/-- For real s > 0, the amplitude cc = −(4s/15)/(1 + 8s/55) satisfies the Galerkin equation (9/16 + 9s/110)·cc = −3s/20. -/
theorem amplitude_solves_galerkin_equation (s cc : ℝ) (hs : 0 < s) (ecc : cc = (-(4 * s / 15)) / (1 + 8 * s / 55)) :
    (9 / 16 + 9 * s / 110) * cc = (-3) * s / 20 := by
  subst ecc
  field_simp
  ring

/-- For real s > 0 and the Galerkin amplitude cc = −(4s/15)/(1 + 8s/55), the model's normalized transadmittance 1 − 4s/15 − 11s·cc/60 equals the closed form Y2 = (1 − 4s/33 + s²/99)/(1 + 8s/55). -/
theorem transadmittance_closed_form_from_amplitude (s Y2 cc : ℝ) (hs : 0 < s) (eY2 : Y2 = (1 - 4 * s / 33 + s ^ 2 / 99) / (1 + 8 * s / 55))
    (ecc : cc = (-(4 * s / 15)) / (1 + 8 * s / 55)) :
    Y2 = 1 - 4 * s / 15 - 11 * s * cc / 60 := by
  subst ecc eY2
  field_simp
  ring

/-- For real s > 0, the closed form Y2 of the model's normalized transadmittance equals the linear part 1 − 4s/15 plus the correction (11s²/225)/(1 + 8s/55). -/
theorem transadmittance_as_linear_part_plus_correction (s Y2 : ℝ) (hs : 0 < s) (eY2 : Y2 = (1 - 4 * s / 33 + s ^ 2 / 99) / (1 + 8 * s / 55)) :
    Y2 = 1 - 4 * s / 15 + 11 * s ^ 2 / 225 / (1 + 8 * s / 55) := by
  subst eY2
  field_simp
  ring

/-- For real s > 0 and the Galerkin amplitude cc = −(4s/15)/(1 + 8s/55), the model's normalized gate admittance 2s/3 + s·cc/3 equals 2s/3 − (4s²/45)/(1 + 8s/55). -/
theorem gate_admittance_closed_form_from_amplitude (s cc : ℝ) (hs : 0 < s) (ecc : cc = (-(4 * s / 15)) / (1 + 8 * s / 55)) :
    2 * s / 3 + s * cc / 3 = 2 * s / 3 - 4 * s ^ 2 / 45 / (1 + 8 * s / 55) := by
  subst ecc
  ring

end TwoFunctionGalerkinModelForThe
